import Mathlib

/-!
# Johnson noise above a superconducting film: a boundary condition and the normal-state value of the noise weight

Thermal currents in a laterally infinite, nonmagnetic film produce magnetic noise that relaxes a nearby spin. The film has a local two-fluid conductivity. Displacement currents are dropped, and the film thickness and the spin's distance are much smaller than the skin depth.

Here b is the film thickness, z the depth from the face nearest the spin, x the in-plane wave number, and q = √(x² + λ⁻²) the decay constant inside the film, with λ the penetration depth. In the normal state q = x.

The film's response to an incident vector potential exp(−xz) is

u(z) = 2x[(q + x)exp(−qz) + (q − x)exp(−q(2b − z))]/N,

where N = (q + x)² − (q − x)²η and η = exp(−2qb). Each wave number's noise is weighted by J = ∫₀ᵇ u² dz, whose closed form is taken as given:

J = (4x²/N²){(1 − η)[(q + x)² + (q − x)²η]/(2q) + 2b(q² − x²)η}.
-/

open Real

namespace JohnsonNoiseAboveASuperconductingFilm

/-- For positive x, q and b and nonzero N, the response u satisfies u′(b) = −x·u(b) at the film's far face z = b, where the prime is the derivative with respect to z. -/
theorem response_satisfies_far_face_boundary_condition (x q b : ℝ) (hx : 0 < x) (hq : 0 < q) (hb : 0 < b)
    (hne : (q + x) ^ 2 - (q - x) ^ 2 * exp ((-2) * q * b) ≠ 0) :
    deriv (fun z ↦ 2 * x * ((q + x) * exp ((-q) * z) + (q - x) * exp ((-q) * (2 * b - z))) / ((q + x) ^ 2 - (q - x) ^ 2 * exp ((-2) * q * b))) b = (-x) * (2 * x * ((q + x) * exp ((-q) * b) + (q - x) * exp ((-q) * (2 * b - b))) / ((q + x) ^ 2 - (q - x) ^ 2 * exp ((-2) * q * b))) := by
  have hder : HasDerivAt (fun z ↦ 2 * x * ((q + x) * exp ((-q) * z) + (q - x) * exp ((-q) * (2 * b - z))) / ((q + x) ^ 2 - (q - x) ^ 2 * exp ((-2) * q * b))) _ b :=
    (((((hasDerivAt_id' _).const_mul (-q)).exp.const_mul (q + x)).fun_add ((((hasDerivAt_id' _).const_sub (2 * b)).const_mul (-q)).exp.const_mul (q - x))).const_mul (2 * x)).div_const ((q + x) ^ 2 - (q - x) ^ 2 * exp ((-2) * q * b))
  rw [hder.deriv]
  ring

/-- For positive x and b, the closed form of the noise weight J, evaluated at the normal-state value q = x, equals (1 − exp(−2xb))/(2x). -/
theorem noise_weight_in_normal_state (x b : ℝ) (hx : 0 < x) (hb : 0 < b)
    (hne : ((x + x) ^ 2 - (x - x) ^ 2 * exp ((-2) * x * b)) ^ 2 ≠ 0) :
    4 * x ^ 2 / ((x + x) ^ 2 - (x - x) ^ 2 * exp ((-2) * x * b)) ^ 2 * ((1 - exp ((-2) * x * b)) * ((x + x) ^ 2 + (x - x) ^ 2 * exp ((-2) * x * b)) / (2 * x) + 2 * b * (x ^ 2 - x ^ 2) * exp ((-2) * x * b)) = (1 - exp ((-2) * x * b)) / (2 * x) := by
  field_simp
  ring

end JohnsonNoiseAboveASuperconductingFilm
